import Mathlib

/-!
# Iron segregation in boron-doped silicon: Fermi level and pairing

Dilute iron in silicon, as interstitial Fe⁰, Fe⁺ and FeB pairs, equilibrates between a lightly boron-doped layer (1) and a heavily doped substrate (2) at temperature T. Holes (density p) obey Boltzmann statistics; each boron binds at most one Fe⁺. [Fe⁰] is equal in both regions, [Fe⁺]/[Fe⁰] = p/p_T defines p_T, and [FeB] = KB[Fe⁺], with B the unpaired boron density.

gps counts internal states of Fe⁺, Nis is the interstitial site density, Zs counts bound positions per boron, and ebs is the binding energy divided by k_BT; K = (Zs/Nis)·exp(ebs). The activity of Fe⁺ is lam, with [Fe⁺] = gps·Nis·lam. One boron's grand partition function is Ξ = 1 + Zs·gps·lam·exp(ebs).

Further, xa = p₁/p_T, xb = p₂/p_T, ka = KB₁ and kb = KB₂. The segregation coefficient, total iron density in the substrate over that in the layer, is k = [1 + xb(1 + kb)]/[1 + xa(1 + ka)].
-/

open Real

namespace IronSegregationInBoronDopedSilicon

/-- Let ν = lam·d(ln Ξ)/d(lam) be the mean occupancy of a boron atom by Fe⁺, with ν ≠ 1. The ratio ν/(1 − ν) of paired to unpaired boron equals the pairing constant K times the free Fe⁺ density gps·Nis·lam. -/
theorem paired_to_unpaired_boron_ratio (gps Nis Zs ebs lam : ℝ) (hgps : 0 < gps) (hNis : 0 < Nis) (hZs : 0 < Zs)
    (hebs : 0 < ebs) (hlam : 0 < lam)
    (hne : 1 - lam * deriv (fun lam ↦ log (1 + Zs * gps * lam * exp ebs)) lam ≠ 0) :
    lam * deriv (fun lam ↦ log (1 + Zs * gps * lam * exp ebs)) lam / (1 - lam * deriv (fun lam ↦ log (1 + Zs * gps * lam * exp ebs)) lam) = Zs / Nis * exp ebs * (gps * Nis * lam) := by
  have hder : HasDerivAt (fun lam ↦ log (1 + Zs * gps * lam * exp ebs)) _ lam :=
    ((((hasDerivAt_id' _).const_mul (Zs * gps)).mul_const (exp ebs)).const_add 1).log (by positivity)
  rw [hder.deriv]
  field_simp
  ring

/-- The expression for k is the product of the Fermi-level factor (1 + xb)/(1 + xa) and the pairing factor (1 + y₂·kb)/(1 + y₁·ka). Here y₁ = xa/(1 + xa) and y₂ = xb/(1 + xb) are the positively charged fractions of the unpaired iron in the layer and the substrate. -/
theorem segregation_coefficient_eq_fermi_factor_mul_pairing_factor (xa xb ka kb : ℝ) (hxa : 0 < xa) (hxb : 0 < xb) (hka : 0 < ka) (hkb : 0 < kb) :
    (1 + xb * (1 + kb)) / (1 + xa * (1 + ka)) = (1 + xb) / (1 + xa) * (1 + kb * xb / (1 + xb)) / (1 + ka * xa / (1 + xa)) := by
  field_simp
  ring

/-- The Fermi-level factor (1 + xb)/(1 + xa) is the weighted mean of 1 and the hole density ratio xb/xa = p₂/p₁, with weights 1 − y₁ and y₁, where y₁ = xa/(1 + xa). -/
theorem fermi_factor_eq_weighted_mean_of_one_and_hole_ratio (xa xb : ℝ) (hxa : 0 < xa) (hxb : 0 < xb) :
    (1 + xb) / (1 + xa) = 1 - xa / (1 + xa) + xa / (1 + xa) * xb / xa := by
  field_simp
  ring

end IronSegregationInBoronDopedSilicon
